import Mathlib

/-!
# One-loop effective potential of φ⁴ theory: curvature, counterterms and fluctuation couplings

A real scalar field φ has the action S = ∫ dᵈx [(∇φ)²/2 + U₀], with tree potential U₀ = m²φ²/2 + gφ⁴/24 and curvature M² = U₀″ = m² + gφ²/2. A uniform source h holds the field at the value where U₀′ = h; η denotes fluctuations about this value. In d = 4 − ε dimensions, the MS-bar counterterm PM⁴/(64π²), with P = 2/ε − γ + ln 4π and γ Euler's constant, leaves the one-loop term M⁴[ln(M²/μ²) − 3/2]/(64π²). These expressions are taken as given.

In the theorems, ph is the uniform field value φ, m2 the renormalised squared mass m², gs the renormalised quartic coupling g, Ms the root M of the curvature, Ps the pole factor P, and mus the renormalisation wave number μ. All are assumed to be positive real numbers, m2 included.
-/

open Real

namespace OneLoopEffectivePotentialOfTheory

/-- The curvature M² = m² + gφ²/2 equals U₀′(φ)/φ + gφ²/3, where U₀′(φ) is the source h that holds the field at φ at tree level. -/
theorem curvature_eq_source_over_field_add_quadratic (gs ph m2 : ℝ) (hgs : 0 < gs) (hph : 0 < ph) (hm2 : 0 < m2) :
    deriv (fun ph ↦ m2 * ph ^ 2 / 2 + gs * ph ^ 4 / 24) ph / ph + gs * ph ^ 2 / 3 = m2 + gs * ph ^ 2 / 2 := by
  have hder : HasDerivAt (fun ph ↦ m2 * ph ^ 2 / 2 + gs * ph ^ 4 / 24) _ ph :=
    ((((hasDerivAt_id' _).fun_pow 2).const_mul m2).div_const 2).fun_add ((((hasDerivAt_id' _).fun_pow 4).const_mul gs).div_const 24)
  rw [hder.deriv]
  field_simp
  ring

/-- The counterterm PM⁴/(64π²) equals the constant Pm⁴/(64π²) plus δm² φ²/2 + δg φ⁴/24, with δm² = gm²P/(32π²) and δg = 3g²P/(32π²). -/
theorem msbar_counterterm_splits_into_constant_mass_and_coupling_terms (gs ph m2 Ps : ℝ) (hgs : 0 < gs) (hph : 0 < ph) (hm2 : 0 < m2) (hPs : 0 < Ps) :
    Ps * (m2 + gs * ph ^ 2 / 2) ^ 2 / (64 * π ^ 2) = Ps * m2 ^ 2 / (64 * π ^ 2) + gs * m2 * Ps / (32 * π ^ 2) * ph ^ 2 / 2 + 3 * gs ^ 2 * Ps / (32 * π ^ 2) * ph ^ 4 / 24 := by
  ring

/-- At fixed m², g and φ, applying μ ∂/∂μ to the four-dimensional one-loop term gives minus the sum of m⁴/(32π²), gm²/(16π²) times φ²/2, and 3g²/(16π²) times φ⁴/24. -/
theorem scale_derivative_of_one_loop_term_in_four_dimensions (gs mus ph m2 : ℝ) (hgs : 0 < gs) (hmus : 0 < mus) (hph : 0 < ph) (hm2 : 0 < m2) :
    mus * deriv (fun mus ↦ (m2 + gs * ph ^ 2 / 2) ^ 2 * (log ((m2 + gs * ph ^ 2 / 2) / mus ^ 2) - 3 / 2) / (64 * π ^ 2)) mus = -(m2 ^ 2 / (32 * π ^ 2) + gs * m2 / (16 * π ^ 2) * ph ^ 2 / 2 + 3 * gs ^ 2 / (16 * π ^ 2) * ph ^ 4 / 24) := by
  have hder : HasDerivAt (fun mus ↦ (m2 + gs * ph ^ 2 / 2) ^ 2 * (log ((m2 + gs * ph ^ 2 / 2) / mus ^ 2) - 3 / 2) / (64 * π ^ 2)) _ mus :=
    (((((hasDerivAt_const _ (m2 + gs * ph ^ 2 / 2)).fun_div ((hasDerivAt_id' _).fun_pow 2) (by positivity)).log (by positivity)).sub_const (3 / 2)).const_mul ((m2 + gs * ph ^ 2 / 2) ^ 2)).div_const (64 * π ^ 2)
  rw [hder.deriv]
  field_simp
  ring

/-- In three dimensions, with lengths in units of 1/M and η in units of √M, the cubic coupling of the fluctuations, gφ(√M)³/M³, has the square g²φ²/M³. -/
theorem square_of_rescaled_cubic_coupling (Ms gs ph : ℝ) (hMs : 0 < Ms) (hgs : 0 < gs) (hph : 0 < ph) :
    (gs * ph * (√Ms) ^ 3 / Ms ^ 3) ^ 2 = gs ^ 2 * ph ^ 2 / Ms ^ 3 := by
  grind

/-- The difference 3M² − gφ² equals 3U₀′(φ)/φ, three times the tree-level source divided by the field. -/
theorem three_curvature_sub_g_field_sq_eq_three_source_over_field (gs ph m2 : ℝ) (hgs : 0 < gs) (hph : 0 < ph) (hm2 : 0 < m2) :
    3 * (m2 + gs * ph ^ 2 / 2) - gs * ph ^ 2 = 3 * deriv (fun ph ↦ m2 * ph ^ 2 / 2 + gs * ph ^ 4 / 24) ph / ph := by
  have hder : HasDerivAt (fun ph ↦ m2 * ph ^ 2 / 2 + gs * ph ^ 4 / 24) _ ph :=
    ((((hasDerivAt_id' _).fun_pow 2).const_mul m2).div_const 2).fun_add ((((hasDerivAt_id' _).fun_pow 4).const_mul gs).div_const 24)
  rw [hder.deriv]
  field_simp
  ring

end OneLoopEffectivePotentialOfTheory
